import Mathlib

/-!
# Shear and microrotation in a Cosserat film under a uniform body couple

In a small rigid rotation with rotation vector (px, py, pz), the point (x, y, z) has displacement components py·z − pz·y along x and px·y − py·x along z.

An isotropic, linear Cosserat film fills 0 < z < w and carries a uniform body couple q per unit volume about y. Its upper face is free of shear traction, and the microrotation about y is held at zero on both faces. phs is this microrotation at height z, and ups is the derivative of the x displacement with respect to z. The shear strains are γ_zx = ups − phs and γ_xz = phs. The shear modulus g multiplies their sum and the skew modulus k their difference γ_zx − γ_xz in the stress σ_zx (first index: face normal). txz is the stress σ_xz, b the couple modulus, Ks = 4gk/(g + k) and Ls = √(b/Ks) a length.
-/

open Real

namespace ShearAndMicrorotationInACosserat

/-- In a small rigid rotation, the derivative of the x displacement with respect to z equals the y component of the rotation vector. -/
theorem rigid_rotation_x_displacement_deriv_z (y z py pz : ℝ) (hpy : 0 < py) (hpz : 0 < pz) :
    deriv (fun z ↦ py * z - pz * y) z = py := by
  have hder : HasDerivAt (fun z ↦ py * z - pz * y) _ z :=
    ((hasDerivAt_id' _).const_mul py).sub_const (pz * y)
  rw [hder.deriv]
  ring

/-- In a small rigid rotation, the derivative of the z displacement with respect to x equals minus the y component of the rotation vector. -/
theorem rigid_rotation_z_displacement_deriv_x (x y px py : ℝ) (hpx : 0 < px) (hpy : 0 < py) :
    deriv (fun x ↦ px * y - py * x) x = -py := by
  have hder : HasDerivAt (fun x ↦ px * y - py * x) _ x :=
    ((hasDerivAt_id' _).const_mul py).const_sub (px * y)
  rw [hder.deriv]
  ring

/-- For the given microrotation and displacement gradient, the contributions of the two shear strains to the stress σ_zx are equal and opposite. -/
theorem shear_stress_zx_contributions_cancel (z g k b q w Ks Ls phs ups : ℝ) (hg : 0 < g) (hk : 0 < k) (hb : 0 < b) (hq : 0 < q)
    (hw : 0 < w) (eKs : Ks = 4 * g * k / (g + k)) (eLs : Ls = √(b / Ks))
    (ephs : phs = q / Ks * (1 - cosh ((z - w / 2) / Ls) / cosh (w / (2 * Ls))))
    (eups : ups = 2 * k * phs / (g + k)) :
    (g + k) * (ups - phs) = (-(g - k)) * phs := by
  subst eups ephs eLs eKs
  field_simp
  ring

/-- For the given microrotation and displacement gradient, the shear stress σ_xz equals Ks times the microrotation. -/
theorem shear_stress_xz_eq_modulus_mul_microrotation (z g k b q w Ks Ls phs ups txz : ℝ) (hg : 0 < g) (hk : 0 < k) (hb : 0 < b) (hq : 0 < q)
    (hw : 0 < w) (eKs : Ks = 4 * g * k / (g + k)) (eLs : Ls = √(b / Ks))
    (ephs : phs = q / Ks * (1 - cosh ((z - w / 2) / Ls) / cosh (w / (2 * Ls))))
    (eups : ups = 2 * k * phs / (g + k)) (etxz : txz = (g - k) * (ups - phs) + (g + k) * phs) :
    txz = Ks * phs := by
  subst etxz eups ephs eLs eKs
  field_simp
  ring

/-- The microrotation profile is zero at the lower face z = 0, expressed as the fact that adding its value there to q leaves q unchanged. -/
theorem microrotation_vanishes_at_lower_face (g k b q w : ℝ) (hg : 0 < g) (hk : 0 < k) (hb : 0 < b) (hq : 0 < q) (hw : 0 < w) :
    q / (4 * g * k / (g + k)) * (1 - cosh ((0 - w / 2) / √(b / (4 * g * k / (g + k)))) / cosh (w / (2 * √(b / (4 * g * k / (g + k)))))) + q = q := by
  simp only [Real.sinh_eq, Real.cosh_eq, Real.tanh_eq_sinh_div_cosh]
  field_simp
  ring

/-- The microrotation profile is zero at the upper face z = w, expressed as the fact that adding its value there to q leaves q unchanged. -/
theorem microrotation_vanishes_at_upper_face (g k b q w : ℝ) (hg : 0 < g) (hk : 0 < k) (hb : 0 < b) (hq : 0 < q) (hw : 0 < w) :
    q / (4 * g * k / (g + k)) * (1 - cosh ((w - w / 2) / √(b / (4 * g * k / (g + k)))) / cosh (w / (2 * √(b / (4 * g * k / (g + k)))))) + q = q := by
  field_simp
  ring

/-- The couple stress, which is b times the derivative of the microrotation profile with respect to z, equals −q·Ls·sinh((z − w/2)/Ls)/cosh(w/(2Ls)). -/
theorem couple_stress_of_microrotation_profile (z g k b q w Ks Ls : ℝ) (hg : 0 < g) (hk : 0 < k) (hb : 0 < b) (hq : 0 < q) (hw : 0 < w)
    (eKs : Ks = 4 * g * k / (g + k)) (eLs : Ls = √(b / Ks)) :
    b * deriv (fun z ↦ q / (4 * g * k / (g + k)) * (1 - cosh ((z - w / 2) / √(b / (4 * g * k / (g + k)))) / cosh (w / (2 * √(b / (4 * g * k / (g + k))))))) z = (-q) * Ls * sinh ((z - w / 2) / Ls) / cosh (w / (2 * Ls)) := by
  subst eLs eKs
  have hder : HasDerivAt (fun z ↦ q / (4 * g * k / (g + k)) * (1 - cosh ((z - w / 2) / √(b / (4 * g * k / (g + k)))) / cosh (w / (2 * √(b / (4 * g * k / (g + k))))))) _ z :=
    (((((hasDerivAt_id' _).sub_const (w / 2)).div_const (√(b / (4 * g * k / (g + k))))).cosh.div_const (cosh (w / (2 * √(b / (4 * g * k / (g + k))))))).const_sub 1).const_mul (q / (4 * g * k / (g + k)))
  rw [hder.deriv]
  grind

end ShearAndMicrorotationInACosserat
